import Mathlib

/-!
# The mobility null of a source-feedback pixel and its inference from two current readings

In a source-feedback pixel, a saturated transistor with fixed gate potential carries the current k·(overdrive)²/2, which charges a constant source capacitance Cs and lowers the overdrive V_GS − V_T. The gain k (proportional to mobility) and threshold V_T are constant. u is the initial overdrive, usol the overdrive after feedback time t, and xs = k·u·t/(2Cs). The null time is 2Cs/(k·u).

A second pixel has the same u and Cs but gain k(1+d). Qfull and Qtext express its current divided by the first pixel's at (1+th) times the first pixel's null time.

Ia and Ib are currents read without feedback and after feedback time tau; rr = √(Ia/Ib). From them, tinv, uinv and kinv are the inferred null time, initial overdrive and gain. gs and gg denote the error amplification factor rr/(rr−1). The readings have independent, equal relative standard errors σ, propagated to first order.
-/

open Real

namespace TheMobilityNullOfASource

/-- The overdrive usol = u/(1 + xs) satisfies the charging equation: Cs times its derivative with respect to t equals −k·usol²/2. -/
theorem overdrive_satisfies_charge_conservation (k u Cs t xs usol : ℝ) (hk : 0 < k) (hu : 0 < u) (hCs : 0 < Cs) (ht : 0 < t)
    (exs : xs = k * u * t / (2 * Cs)) (eusol : usol = u / (1 + xs)) :
    Cs * deriv (fun t ↦ u / (1 + k * u * t / (2 * Cs))) t = (-k) * usol ^ 2 / 2 := by
  subst eusol exs
  have hder : HasDerivAt (fun t ↦ u / (1 + k * u * t / (2 * Cs))) _ t :=
    (hasDerivAt_const _ u).fun_div ((((hasDerivAt_id' _).const_mul (k * u)).div_const (2 * Cs)).const_add 1) (by positivity)
  rw [hder.deriv]
  field_simp
  ring

/-- At t = 0 the overdrive u/(1 + k·u·t/(2Cs)) equals u. -/
theorem overdrive_satisfies_initial_condition (k u Cs : ℝ) (hk : 0 < k) (hu : 0 < u) (hCs : 0 < Cs)
    (hne : 1 + k * u * 0 / (2 * Cs) ≠ 0) :
    u / (1 + k * u * 0 / (2 * Cs)) = u := by
  ring

/-- At the null time 2Cs/(k·u) the current is k·u²/8, one quarter of the initial current k·u²/2. -/
theorem current_at_null_is_quarter_of_initial (k u Cs : ℝ) (hk : 0 < k) (hu : 0 < u) (hCs : 0 < Cs) :
    k * (u / (1 + k * u * (2 * Cs / (k * u)) / (2 * Cs))) ^ 2 / 2 = k * u ^ 2 / 8 := by
  field_simp
  ring

/-- At the null time of the pixel with gain k, a pixel with gain k(1+d), d > 0, and the same initial overdrive carries 1 − d²/(2+d)² times its current. -/
theorem current_ratio_at_null_time (k u Cs d : ℝ) (hk : 0 < k) (hu : 0 < u) (hCs : 0 < Cs) (hd : 0 < d)
    (hne : k * (u / (1 + k * u * (2 * Cs * (1 + 0) / (k * u)) / (2 * Cs))) ^ 2 / 2 ≠ 0)
    (hne1 : 1 + k * (1 + d) * u * (2 * Cs * (1 + 0) / (k * u)) / (2 * Cs) ≠ 0)
    (hne2 : 1 + k * u * (2 * Cs * (1 + 0) / (k * u)) / (2 * Cs) ≠ 0) :
    k * (1 + d) * (u / (1 + k * (1 + d) * u * (2 * Cs * (1 + 0) / (k * u)) / (2 * Cs))) ^ 2 / 2 / (k * (u / (1 + k * u * (2 * Cs * (1 + 0) / (k * u)) / (2 * Cs))) ^ 2 / 2) = 1 - d ^ 2 / (2 + d) ^ 2 := by
  field_simp
  ring

/-- The inferred gain kinv = 2Cs²/(Ia·tinv²) and overdrive uinv = Ia·tinv/Cs give back the reading without feedback: kinv·uinv²/2 = Ia. -/
theorem inferred_parameters_reproduce_initial_current (Cs tau Ia Ib rr tinv kinv uinv : ℝ) (hCs : 0 < Cs) (htau : 0 < tau) (hIa : 0 < Ia)
    (hIb : 0 < Ib) (hne : rr - 1 ≠ 0) (hne1 : Ia * tinv ^ 2 ≠ 0) (err : rr = √(Ia / Ib))
    (etinv : tinv = tau / (rr - 1)) (ekinv : kinv = 2 * Cs ^ 2 / (Ia * tinv ^ 2))
    (euinv : uinv = Ia * tinv / Cs) :
    kinv * uinv ^ 2 / 2 = Ia := by
  subst euinv ekinv etinv err
  field_simp

/-- With the inferred null time tinv = tau/(rr − 1), the amplification factor rr/(rr − 1) equals 1 + tinv/tau. -/
theorem amplification_factor_from_null_time_and_delay (tau Ia Ib rr gs tinv : ℝ) (htau : 0 < tau) (hIa : 0 < Ia) (hIb : 0 < Ib)
    (hne : rr - 1 ≠ 0) (err : rr = √(Ia / Ib)) (egs : gs = rr / (rr - 1))
    (etinv : tinv = tau / (rr - 1)) :
    gs = 1 + tinv / tau := by
  subst etinv egs err
  field_simp
  ring

/-- At fixed Ib and tau, the logarithmic sensitivity of the inferred null time to the reading Ia is −gs/2. -/
theorem inferred_null_time_sensitivity_to_initial_current (tau Ia Ib rr gs tinv : ℝ) (htau : 0 < tau) (hIa : 0 < Ia) (hIb : 0 < Ib)
    (hne : rr - 1 ≠ 0) (hne1 : tinv ≠ 0) (hne2 : √(Ia / Ib) - 1 ≠ 0) (err : rr = √(Ia / Ib))
    (egs : gs = rr / (rr - 1)) (etinv : tinv = tau / (rr - 1)) :
    Ia * deriv (fun Ia ↦ tau / (√(Ia / Ib) - 1)) Ia / tinv = (-gs) / 2 := by
  subst etinv egs err
  have hder : HasDerivAt (fun Ia ↦ tau / (√(Ia / Ib) - 1)) _ Ia :=
    (hasDerivAt_const _ tau).fun_div ((((hasDerivAt_id' _).div_const Ib).sqrt (by positivity)).sub_const 1) hne2
  rw [hder.deriv]
  grind

/-- At fixed readings and tau, the logarithmic sensitivity of the inferred initial overdrive to the capacitance Cs is −1. -/
theorem inferred_overdrive_sensitivity_to_capacitance (Cs tau Ia Ib rr tinv uinv : ℝ) (hCs : 0 < Cs) (htau : 0 < tau) (hIa : 0 < Ia)
    (hIb : 0 < Ib) (hne : rr - 1 ≠ 0) (hne1 : uinv ≠ 0) (hne2 : √(Ia / Ib) - 1 ≠ 0)
    (err : rr = √(Ia / Ib)) (etinv : tinv = tau / (rr - 1)) (euinv : uinv = Ia * tinv / Cs) :
    Cs * deriv (fun Cs ↦ Ia * (tau / (√(Ia / Ib) - 1)) / Cs) Cs / uinv = -1 := by
  subst euinv etinv err
  have hder : HasDerivAt (fun Cs ↦ Ia * (tau / (√(Ia / Ib) - 1)) / Cs) _ Cs :=
    (hasDerivAt_const _ (Ia * (tau / (√(Ia / Ib) - 1)))).fun_div (hasDerivAt_id' _) (by positivity)
  rw [hder.deriv]
  field_simp
  ring

/-- In units of σ², the expressions for the relative reading variances of the gain, (gg−1)² + gg², and of the overdrive, (1−gg/2)² + gg²/4, plus twice that for their covariance, (gg−1)(1−gg/2) − gg²/2, add up to gg²/2, the expression for the relative variance of the null time. -/
theorem variances_and_covariance_sum_to_null_time_variance (gg : ℝ) (hgg : 0 < gg) :
    (gg - 1) ^ 2 + gg ^ 2 + (1 - gg / 2) ^ 2 + gg ^ 2 / 4 + 2 * ((gg - 1) * (1 - gg / 2) - gg ^ 2 / 2) = gg ^ 2 / 2 := by
  ring

/-- For d > 0 and th > 0, at (1+th) times the first pixel's null time, the ratio of the second pixel's current to the first's is (1+d)(2+th)²/(1 + (1+th)(1+d))². -/
theorem current_ratio_with_timing_error (k u Cs d th Qfull Qtext : ℝ) (hk : 0 < k) (hu : 0 < u) (hCs : 0 < Cs) (hd : 0 < d)
    (hth : 0 < th)
    (eQfull : Qfull = k * (1 + d) * (u / (1 + k * (1 + d) * u * (2 * Cs * (1 + th) / (k * u)) / (2 * Cs))) ^ 2 / 2 / (k * (u / (1 + k * u * (2 * Cs * (1 + th) / (k * u)) / (2 * Cs))) ^ 2 / 2))
    (eQtext : Qtext = (1 + d) * (2 + th) ^ 2 / (1 + (1 + th) * (1 + d)) ^ 2) :
    Qfull = Qtext := by
  subst eQtext eQfull
  field_simp
  ring

/-- When a positive gain deviation d and a positive timing error th are both scaled by z, the derivative of the current ratio with respect to z vanishes at z = 0. -/
theorem current_ratio_has_no_first_order_term (d th : ℝ) (hd : 0 < d) (hth : 0 < th) (hne : (1 + (1 + 0 * th) * (1 + 0 * d)) ^ 2 ≠ 0) :
    1 + deriv (fun z ↦ (1 + z * d) * (2 + z * th) ^ 2 / (1 + (1 + z * th) * (1 + z * d)) ^ 2) 0 = 1 := by
  have hder : HasDerivAt (fun z ↦ (1 + z * d) * (2 + z * th) ^ 2 / (1 + (1 + z * th) * (1 + z * d)) ^ 2) _ 0 :=
    ((((hasDerivAt_id' _).mul_const d).const_add 1).fun_mul ((((hasDerivAt_id' _).mul_const th).const_add 2).fun_pow 2)).fun_div ((((((hasDerivAt_id' _).mul_const th).const_add 1).fun_mul (((hasDerivAt_id' _).mul_const d).const_add 1)).const_add 1).fun_pow 2) (by positivity)
  rw [hder.deriv]
  ring

end TheMobilityNullOfASource
